import Mathlib

/-!
# Argon-etch damage in an IGZO film: donor profile and turn-off shift

Argon ions etch the back of a bottom-gate transistor's IGZO film at constant speed vv, creating immobile, singly ionized donors at the rate GG·exp(−yy/bb) per volume at depth yy below the moving surface. Donors neither anneal nor saturate. After time tt their density is amp·exp(−yy/bb); amph is the surface density amp after removing thickness hh.

The remaining film has thickness dd, absolute permittivity ep, no mobile electrons and zero back-surface field. The height above the gate dielectric is xx; the dielectric stays uncharged and has capacitance Cg per area. The turn-off voltage is the gate voltage giving a fixed back-surface potential. Its shift from an equally thick undamaged film is ΔV, and brk is −ΔV/(q·amp·bb), with q the elementary charge. kk is a positive scale factor.
-/

open Real

namespace ArgonEtchDamageInAnIgzo

/-- The surface donor density amp = (GG·bb/vv)·(1 − exp(−vv·tt/bb)) has time derivative GG − (vv/bb)·amp. -/
theorem surface_density_solves_rate_equation (tt GG bb vv amp : ℝ) (htt : 0 < tt) (hGG : 0 < GG) (hbb : 0 < bb) (hvv : 0 < vv)
    (eamp : amp = GG * bb / vv * (1 - exp ((-vv) * tt / bb))) :
    deriv (fun tt ↦ GG * bb / vv * (1 - exp ((-vv) * tt / bb))) tt = GG - vv / bb * amp := by
  subst eamp
  have hder : HasDerivAt (fun tt ↦ GG * bb / vv * (1 - exp ((-vv) * tt / bb))) _ tt :=
    ((((hasDerivAt_id' _).const_mul (-vv)).div_const bb).exp.const_sub 1).const_mul (GG * bb / vv)
  rw [hder.deriv]
  field_simp
  ring

/-- The donor profile N = (GG·bb/vv)·(1 − exp(−vv·tt/bb))·exp(−yy/bb) satisfies ∂N/∂tt = vv·∂N/∂yy + GG·exp(−yy/bb), the equation for donor creation below the receding surface. -/
theorem donor_profile_solves_transport_equation (yy tt GG bb vv : ℝ) (hyy : 0 < yy) (htt : 0 < tt) (hGG : 0 < GG) (hbb : 0 < bb)
    (hvv : 0 < vv) :
    deriv (fun tt ↦ GG * bb / vv * (1 - exp ((-vv) * tt / bb)) * exp ((-yy) / bb)) tt = vv * deriv (fun yy ↦ GG * bb / vv * (1 - exp ((-vv) * tt / bb)) * exp ((-yy) / bb)) yy + GG * exp ((-yy) / bb) := by
  have hder1 : HasDerivAt (fun tt ↦ GG * bb / vv * (1 - exp ((-vv) * tt / bb)) * exp ((-yy) / bb)) _ tt :=
    (((((hasDerivAt_id' _).const_mul (-vv)).div_const bb).exp.const_sub 1).const_mul (GG * bb / vv)).mul_const (exp ((-yy) / bb))
  have hder2 : HasDerivAt (fun yy ↦ GG * bb / vv * (1 - exp ((-vv) * tt / bb)) * exp ((-yy) / bb)) _ yy :=
    ((hasDerivAt_id' _).fun_neg.div_const bb).exp.const_mul (GG * bb / vv * (1 - exp ((-vv) * tt / bb)))
  rw [hder1.deriv, hder2.deriv]
  field_simp
  ring

/-- Take φ(xx) = −(bb/ep)·(dd − xx − bb·(1 − exp(−(dd − xx)/bb))) as the donors' potential relative to the back surface, divided by q·amp. The corresponding gate potential φ(0) − ep·φ′(0)/Cg equals −bb·brk, where brk = (1 − exp(−dd/bb))/Cg + (dd − bb + bb·exp(−dd/bb))/ep. -/
theorem gate_voltage_shift_from_donor_potential (bb dd Cg ep brk : ℝ) (hbb : 0 < bb) (hdd : 0 < dd) (hCg : 0 < Cg) (hep : 0 < ep)
    (ebrk : brk = (1 - exp ((-dd) / bb)) / Cg + (dd - bb + bb * exp ((-dd) / bb)) / ep) :
    (-(bb / ep)) * (dd - 0 - bb * (1 - exp ((-(dd - 0)) / bb))) - ep * deriv (fun xx ↦ (-(bb / ep)) * (dd - xx - bb * (1 - exp ((-(dd - xx)) / bb)))) 0 / Cg = (-bb) * brk := by
  subst ebrk
  have hder : HasDerivAt (fun xx ↦ (-(bb / ep)) * (dd - xx - bb * (1 - exp ((-(dd - xx)) / bb)))) _ 0 :=
    (((hasDerivAt_id' _).const_sub dd).fun_sub (((((hasDerivAt_id' _).const_sub dd).fun_neg.div_const bb).exp.const_sub 1).const_mul bb)).const_mul (-(bb / ep))
  rw [hder.deriv]
  field_simp
  ring

/-- After a thickness hh is removed, −ΔV/q equals the steady thick-film value (GG·bb²/vv)·(1/Cg + (dd − bb)/ep) times the factors 1 − exp(−hh/bb) and 1 − ((λ − bb)/(λ + dd − bb))·exp(−dd/bb). Here λ = ep/Cg, and λ + dd − bb is assumed nonzero. -/
theorem shift_eq_steady_shift_mul_corrections (GG bb vv dd hh Cg ep brk : ℝ) (hGG : 0 < GG) (hbb : 0 < bb) (hvv : 0 < vv)
    (hdd : 0 < dd) (hhh : 0 < hh) (hCg : 0 < Cg) (hep : 0 < ep) (hne : ep / Cg + dd - bb ≠ 0)
    (ebrk : brk = (1 - exp ((-dd) / bb)) / Cg + (dd - bb + bb * exp ((-dd) / bb)) / ep) :
    GG * bb / vv * (1 - exp ((-vv) * (hh / vv) / bb)) * bb * brk = GG * bb ^ 2 / vv * (1 / Cg + (dd - bb) / ep) * (1 - exp ((-hh) / bb)) * (1 - (ep / Cg - bb) / (ep / Cg + dd - bb) * exp ((-dd) / bb)) := by
  subst ebrk
  grind

/-- Multiplying the creation rate GG and the etch speed vv by the same factor kk, at fixed decay length bb and removed thickness hh, leaves the surface donor density amph unchanged. -/
theorem surface_density_invariant_under_common_rate_scaling (GG bb vv hh kk amph : ℝ) (hGG : 0 < GG) (hbb : 0 < bb) (hvv : 0 < vv) (hhh : 0 < hh)
    (hkk : 0 < kk) (eamph : amph = GG * bb / vv * (1 - exp ((-vv) * (hh / vv) / bb))) :
    kk * GG * bb / (kk * vv) * (1 - exp ((-(kk * vv)) * (hh / (kk * vv)) / bb)) = amph := by
  subst eamph
  field_simp

end ArgonEtchDamageInAnIgzo
